import Mathlib

/-!
# Derivatives of the expulsion rate constant and the peak Bi fraction in InSbBi growth

An InSbBi film grows in a steady state under a flux of Bi. Surface Bi is buried by growth or desorbs, and Bi in the last buried layer can return to the surface (expulsion); deeper Bi is immobile. Per group-V site, the desorption rate is sd times the Bi coverage of the surface, and the expulsion rate is the expulsion rate constant times the Bi fraction of the last buried layer.

sd is the desorption rate constant, sb the product of the desorption and expulsion rate constants, and sJ the adsorbed Bi flux per group-V surface site. All three are positive. The expulsion rate constant is thus sb / sd. The peak Bi fraction, sJ / (sd + 2√sb), is the largest Bi fraction of the group-V sites in the film that this model gives as the growth rate varies.
-/

open Real

namespace DerivativesOfTheExpulsionRateConstant

/-- The derivative of the expulsion rate constant sb / sd with respect to the desorption rate constant sd, at fixed sb, is −sb / sd². -/
theorem deriv_expulsion_rate_constant_wrt_desorption_rate_constant (sd sb : ℝ) (hsd : 0 < sd) (hsb : 0 < sb) :
    deriv (fun sd ↦ sb / sd) sd = (-sb) / sd ^ 2 := by
  have hder : HasDerivAt (fun sd ↦ sb / sd) _ sd :=
    (hasDerivAt_const _ sb).fun_div (hasDerivAt_id' _) (by positivity)
  rw [hder.deriv]
  ring

/-- The derivative of the peak Bi fraction with respect to the desorption rate constant sd, at fixed sb and sJ, is minus the square of the peak Bi fraction divided by the flux sJ. -/
theorem deriv_peak_bi_fraction_wrt_desorption_rate_constant (sd sJ sb : ℝ) (hsd : 0 < sd) (hsJ : 0 < sJ) (hsb : 0 < sb) :
    deriv (fun sd ↦ sJ / (sd + 2 * √sb)) sd = (-(sJ / (sd + 2 * √sb)) ^ 2) / sJ := by
  have hder : HasDerivAt (fun sd ↦ sJ / (sd + 2 * √sb)) _ sd :=
    (hasDerivAt_const _ sJ).fun_div ((hasDerivAt_id' _).add_const (2 * √sb)) (by positivity)
  rw [hder.deriv]
  field_simp
  ring

/-- The derivative of the peak Bi fraction with respect to the product sb of the two rate constants, at fixed sd and sJ, is minus the square of the peak Bi fraction divided by sJ·√sb. -/
theorem deriv_peak_bi_fraction_wrt_rate_constant_product (sd sJ sb : ℝ) (hsd : 0 < sd) (hsJ : 0 < sJ) (hsb : 0 < sb) :
    deriv (fun sb ↦ sJ / (sd + 2 * √sb)) sb = (-(sJ / (sd + 2 * √sb)) ^ 2) / (sJ * √sb) := by
  have hder : HasDerivAt (fun sb ↦ sJ / (sd + 2 * √sb)) _ sb :=
    (hasDerivAt_const _ sJ).fun_div ((((hasDerivAt_id' _).sqrt (by positivity)).const_mul 2).const_add sd) (by positivity)
  rw [hder.deriv]
  field_simp
  ring

end DerivativesOfTheExpulsionRateConstant
